import Mathlib

/-!
# Apparent reaction order of a mixed metal vapour

A solid of fixed activity is in equilibrium with ideal vapour species, each carrying one metal atom. A reacting gas A has the adjustable pressure p; the temperature and the pressures of all other reacting gases are fixed. All pressures are equilibrium partial pressures divided by 1 bar. By the law of mass action, species i has the pressure kᵢ·p^nᵢ, with a constant kᵢ > 0 and a constant exponent nᵢ. The apparent reaction order is the derivative of the logarithm of the total metal pressure with respect to ln p.

The two-species case has the exponents 0 (constant k1) and 1 (constant k2). For three species, u = ln p, Pg is the total metal pressure, and f1, f2, f3 are the species' fractions of Pg. The means of the exponents and of their squares, weighted by these fractions, are nbar and nsq.
-/

open Real

namespace ApparentReactionOrderOfAMixed

/-- For two species with exponents 0 and 1, the apparent reaction order in gas A equals the fraction of the total metal pressure carried by the species with exponent 1. -/
theorem two_species_order_eq_species_fraction (k1 k2 p : ℝ) (hk1 : 0 < k1) (hk2 : 0 < k2) (hp : 0 < p) :
    p * deriv (fun p ↦ log (k1 + k2 * p)) p = k2 * p / (k1 + k2 * p) := by
  have hder : HasDerivAt (fun p ↦ log (k1 + k2 * p)) _ p :=
    (((hasDerivAt_id' _).const_mul k2).const_add k1).log (by positivity)
  rw [hder.deriv]
  ring

/-- For three species, the apparent reaction order in gas A equals the mean of their exponents, weighted by the species fractions. -/
theorem three_species_order_eq_mean_exponent (k1 k2 k3 n1 n2 n3 u Pg f1 f2 f3 nbar : ℝ) (hk1 : 0 < k1) (hk2 : 0 < k2) (hk3 : 0 < k3)
    (ePg : Pg = k1 * exp (n1 * u) + k2 * exp (n2 * u) + k3 * exp (n3 * u))
    (ef1 : f1 = k1 * exp (n1 * u) / Pg) (ef2 : f2 = k2 * exp (n2 * u) / Pg)
    (ef3 : f3 = k3 * exp (n3 * u) / Pg) (enbar : nbar = f1 * n1 + f2 * n2 + f3 * n3) :
    deriv (fun u ↦ log (k1 * exp (n1 * u) + k2 * exp (n2 * u) + k3 * exp (n3 * u))) u = nbar := by
  subst enbar ef3 ef2 ef1 ePg
  have hder : HasDerivAt (fun u ↦ log (k1 * exp (n1 * u) + k2 * exp (n2 * u) + k3 * exp (n3 * u))) _ u :=
    (((((hasDerivAt_id' _).const_mul n1).exp.const_mul k1).fun_add (((hasDerivAt_id' _).const_mul n2).exp.const_mul k2)).fun_add (((hasDerivAt_id' _).const_mul n3).exp.const_mul k3)).log (by positivity)
  rw [hder.deriv]
  ring

/-- The derivative of the first species' fraction with respect to ln p equals that fraction times the difference between the species' exponent and the mean exponent. -/
theorem deriv_species_fraction_eq_fraction_mul_deviation (k1 k2 k3 n1 n2 n3 u Pg f1 f2 f3 nbar : ℝ) (hk1 : 0 < k1) (hk2 : 0 < k2) (hk3 : 0 < k3)
    (ePg : Pg = k1 * exp (n1 * u) + k2 * exp (n2 * u) + k3 * exp (n3 * u))
    (ef1 : f1 = k1 * exp (n1 * u) / Pg) (ef2 : f2 = k2 * exp (n2 * u) / Pg)
    (ef3 : f3 = k3 * exp (n3 * u) / Pg) (enbar : nbar = f1 * n1 + f2 * n2 + f3 * n3) :
    deriv (fun u ↦ k1 * exp (n1 * u) / (k1 * exp (n1 * u) + k2 * exp (n2 * u) + k3 * exp (n3 * u))) u = f1 * (n1 - nbar) := by
  subst enbar ef3 ef2 ef1 ePg
  have hder : HasDerivAt (fun u ↦ k1 * exp (n1 * u) / (k1 * exp (n1 * u) + k2 * exp (n2 * u) + k3 * exp (n3 * u))) _ u :=
    (((hasDerivAt_id' _).const_mul n1).exp.const_mul k1).fun_div (((((hasDerivAt_id' _).const_mul n1).exp.const_mul k1).fun_add (((hasDerivAt_id' _).const_mul n2).exp.const_mul k2)).fun_add (((hasDerivAt_id' _).const_mul n3).exp.const_mul k3)) (by positivity)
  rw [hder.deriv]
  field_simp

/-- The mean squared deviation of the three exponents from their mean, weighted by the species fractions, equals the mean of the squared exponents minus the square of the mean exponent. -/
theorem exponent_variance_eq_mean_sq_sub_sq_mean (k1 k2 k3 n1 n2 n3 u Pg f1 f2 f3 nbar nsq : ℝ) (hk1 : 0 < k1) (hk2 : 0 < k2)
    (hk3 : 0 < k3) (ePg : Pg = k1 * exp (n1 * u) + k2 * exp (n2 * u) + k3 * exp (n3 * u))
    (ef1 : f1 = k1 * exp (n1 * u) / Pg) (ef2 : f2 = k2 * exp (n2 * u) / Pg)
    (ef3 : f3 = k3 * exp (n3 * u) / Pg) (enbar : nbar = f1 * n1 + f2 * n2 + f3 * n3)
    (ensq : nsq = f1 * n1 ^ 2 + f2 * n2 ^ 2 + f3 * n3 ^ 2) :
    f1 * (n1 - nbar) ^ 2 + f2 * (n2 - nbar) ^ 2 + f3 * (n3 - nbar) ^ 2 = nsq - nbar ^ 2 := by
  subst ensq enbar ef3 ef2 ef1 ePg
  field_simp
  ring

end ApparentReactionOrderOfAMixed
